import Mathlib

/-!
# Lifetime of three redundant cores with repair

Three cores run in lockstep behind a perfect majority voter. All start good, each is corrupted independently at constant rate l, and two corrupted at once mean failure. The repair time is exponential with rate u, and r = u/l.

The following results are taken as given. The mean time to failure is T = (5l+u)/(6l²) = (5+r)/(6l). For any repair-time distribution it is 1/(3lp) + 1/(2l), where p is the probability that a second upset beats the repair. Without repair, the survival probability at time t is 3x²−2x³, where x = exp(−lt) is that of a single core. For fast repair, the failure probability is approximately 3l²t² when t ≪ 1/u and 6l²t/u when 1/u ≪ t ≪ T. Adding independent, immediately fatal events at constant rate v gives a mean lifetime Θ with 1/Θ = v + 6l²/(5l+u+v).
-/

open Real

namespace LifetimeOfThreeRedundantCoresWith

/-- In units of 1/l, the fast-repair approximation r/6 falls short of the mean time to failure (5 + r)/6 by the fraction 5/(5 + r). -/
theorem fast_repair_lifetime_relative_shortfall (r : ℝ) (hr : 0 < r) :
    1 - r / 6 / ((5 + r) / 6) = 5 / (5 + r) := by
  field_simp
  ring

/-- At fixed upset rate l, the scaling exponent u·∂(ln T)/∂u of the mean time to failure, evaluated at the repair rate u = r·l, equals r/(5 + r). -/
theorem lifetime_scaling_exponent_in_repair_rate (l r : ℝ) (hl : 0 < l) (hr : 0 < r) :
    r * l * deriv (fun u ↦ log ((5 * l + u) / (6 * l ^ 2))) (r * l) = r / (5 + r) := by
  have hder : HasDerivAt (fun u ↦ log ((5 * l + u) / (6 * l ^ 2))) _ (r * l) :=
    (((hasDerivAt_id' _).const_add (5 * l)).div_const (6 * l ^ 2)).log (by positivity)
  rw [hder.deriv]
  field_simp

/-- The survival probability 3x² − 2x³ of three cores without repair, minus the survival probability x of a single core, factors as x(1 − x)(2x − 1). -/
theorem unrepaired_minus_single_core_survival_factorization (x : ℝ) (hx : 0 < x) :
    3 * x ^ 2 - 2 * x ^ 3 - x = x * (1 - x) * (2 * x - 1) := by
  ring

/-- The quadratic asymptote 3l²t² and the linear asymptote 6l²t/u of the failure probability are equal at t = 2/u, twice the mean repair time. -/
theorem failure_asymptotes_meet_at_two_mean_repair_times (l u : ℝ) (hl : 0 < l) (hu : 0 < u) :
    3 * l ^ 2 * (2 / u) ^ 2 = 6 * l ^ 2 * (2 / u) / u := by
  ring

/-- With p = 2l/(2l + u), the value for exponential repair, the general expression 1/(3lp) + 1/(2l) for the mean time to failure equals (5l + u)/(6l²). -/
theorem general_lifetime_formula_for_exponential_repair (l u : ℝ) (hl : 0 < l) (hu : 0 < u) :
    1 / (3 * l * (2 * l / (2 * l + u))) + 1 / (2 * l) = (5 * l + u) / (6 * l ^ 2) := by
  field_simp
  ring

/-- At fixed upset rate l and repair rate r·l, the derivative of the inverse mean lifetime 1/Θ with respect to the fatal-event rate v, taken at v = 0, equals 1 − 6/(5 + r)². -/
theorem inverse_lifetime_slope_at_zero_fatal_event_rate (l r : ℝ) (hl : 0 < l) (hr : 0 < r) (hne : 5 * l + r * l + 0 ≠ 0) :
    deriv (fun v ↦ v + 6 * l ^ 2 / (5 * l + r * l + v)) 0 = 1 - 6 / (5 + r) ^ 2 := by
  have hder : HasDerivAt (fun v ↦ v + 6 * l ^ 2 / (5 * l + r * l + v)) _ 0 :=
    (hasDerivAt_id' _).fun_add ((hasDerivAt_const _ (6 * l ^ 2)).fun_div ((hasDerivAt_id' _).const_add (5 * l + r * l)) (by positivity))
  rw [hder.deriv]
  field_simp
  ring

end LifetimeOfThreeRedundantCoresWith
